import Mathlib

/-!
# Difference between the Γ and L valley energies in germanium–tin

In a relaxed Ge₁₋ₓSnₓ alloy with tin fraction x, the conduction band has minima at L and Γ. Their energies E_L(x) and E_Γ(x), measured from the valence-band top at a fixed temperature, each follow a quadratic interpolation E(x) = (1 − x)E(0) + xE(1) − bx(1 − x) with its own bowing parameter, b_L or b_Γ.

The symbols are a1 = E_Γ(0) − E_L(0), m1 = E_L(1) − E_Γ(1), B1 = b_Γ − b_L and P1 = a1 + m1 + B1. Both a1 and m1 are positive: the L minimum is the lower one in pure germanium, the Γ minimum in pure tin. The sign of B1 is free.
-/

open Real

namespace DifferenceBetweenTheAndLValley

/-- The energy difference E_Γ(x) − E_L(x), interpolated between its values in pure germanium and pure tin with the bowing difference B1, equals the quadratic a1 − P1·x + B1·x² in the tin fraction. -/
theorem valley_difference_as_quadratic_in_tin_fraction (x a1 m1 B1 P1 : ℝ) (hx : 0 < x) (ha1 : 0 < a1) (hm1 : 0 < m1) (eP1 : P1 = a1 + m1 + B1) :
    (1 - x) * a1 - x * m1 - B1 * x * (1 - x) = a1 - P1 * x + B1 * x ^ 2 := by
  subst eP1
  ring

/-- The discriminant P1² − 4·B1·a1 of the quadratic for the valley energy difference equals the square of m1 + B1 − a1 plus four times the product of a1 and m1. -/
theorem valley_difference_discriminant_eq_square_add_product (a1 m1 B1 P1 : ℝ) (ha1 : 0 < a1) (hm1 : 0 < m1) (eP1 : P1 = a1 + m1 + B1) :
    P1 ^ 2 - 4 * B1 * a1 = (m1 + B1 - a1) ^ 2 + 4 * a1 * m1 := by
  subst eP1
  ring

end DifferenceBetweenTheAndLValley
